import Mathlib

/-!
# Zero-order loss from frozen resist lines: derivatives of the phase factor

Frozen resist lines of rectangular cross-section, height h and area fraction f are embedded in a flat-topped second resist, with real index mismatch Δn. A monochromatic scalar plane wave of vacuum wavelength λ crosses this layer once at normal incidence. The layer is a thin phase screen without absorption or reflection. The fraction of light diffracted out of the zero order is S = 4f(1 − f) sin²δ, with δ = πΔn·h/λ half the phase step between line and gap. The ratio of S to its square-law approximation 4f(1 − f)δ² is (sin δ/δ)².

In the theorems, d is |δ|, a is the magnitude |Δn| of the mismatch, b is the line height h, and w is the vacuum wavelength λ. All are positive, and π·a·b/w equals |δ|. The phase factor sin²(π·a·b/w) carries the whole dependence of S on a, b and w.
-/

open Real

namespace ZeroOrderLossFromFrozenResist

/-- For a positive half phase step d, the derivative of sin d / d with respect to d is (d cos d − sin d)/d². The square of sin d / d is the ratio of the loss to its square-law approximation. -/
theorem deriv_sin_half_phase_div_half_phase (d : ℝ) (hd : 0 < d) :
    deriv (fun d ↦ sin d / d) d = (d * cos d - sin d) / d ^ 2 := by
  have hder : HasDerivAt (fun d ↦ sin d / d) _ d :=
    (hasDerivAt_id' _).sin.fun_div (hasDerivAt_id' _) (by positivity)
  rw [hder.deriv]
  ring

/-- For a positive half phase step d, the expression d cos d − sin d, the numerator of the slope of sin d / d, has derivative −d sin d with respect to d. -/
theorem deriv_numerator_of_sinc_slope (d : ℝ) (hd : 0 < d) :
    deriv (fun d ↦ d * cos d - sin d) d = (-d) * sin d := by
  have hder : HasDerivAt (fun d ↦ d * cos d - sin d) _ d :=
    ((hasDerivAt_id' _).fun_mul (hasDerivAt_id' _).cos).fun_sub (hasDerivAt_id' _).sin
  rw [hder.deriv]
  ring

/-- At fixed line height b and wavelength w, the logarithmic derivative of the phase factor with respect to the mismatch magnitude a is ∂ln(sin²δ)/∂ln a = 2|δ| cot|δ|, where |δ| = π·a·b/w and sin δ ≠ 0. -/
theorem log_deriv_phase_factor_wrt_mismatch (a b w : ℝ) (ha : 0 < a) (hb : 0 < b) (hw : 0 < w) (hne : sin (π * a * b / w) ≠ 0) :
    a * deriv (fun a ↦ log ((sin (π * a * b / w)) ^ 2)) a = 2 * (π * a * b / w) * cos (π * a * b / w) / sin (π * a * b / w) := by
  have hder : HasDerivAt (fun a ↦ log ((sin (π * a * b / w)) ^ 2)) _ a :=
    (((((hasDerivAt_id' _).const_mul π).mul_const b).div_const w).sin.fun_pow 2).log (by positivity)
  rw [hder.deriv]
  grind

/-- At fixed mismatch magnitude a and line height b, the logarithmic derivative of the phase factor with respect to the vacuum wavelength w is ∂ln(sin²δ)/∂ln w = −2|δ| cot|δ|, where |δ| = π·a·b/w and sin δ ≠ 0. -/
theorem log_deriv_phase_factor_wrt_wavelength (a b w : ℝ) (ha : 0 < a) (hb : 0 < b) (hw : 0 < w) (hne : sin (π * a * b / w) ≠ 0) :
    w * deriv (fun w ↦ log ((sin (π * a * b / w)) ^ 2)) w = (-2) * (π * a * b / w) * cos (π * a * b / w) / sin (π * a * b / w) := by
  have hder : HasDerivAt (fun w ↦ log ((sin (π * a * b / w)) ^ 2)) _ w :=
    (((hasDerivAt_const _ (π * a * b)).fun_div (hasDerivAt_id' _) (by positivity)).sin.fun_pow 2).log (by positivity)
  rw [hder.deriv]
  field_simp
  ring

end ZeroOrderLossFromFrozenResist
